import Mathlib

/-!
# Backscattering and the saturation velocity of a transistor

Electrons enter a transistor channel over the source barrier. A fraction rs (or rls) of the injected stream is backscattered, equally at all energies; injection from the drain is neglected. The saturation velocity is current per width and sheet charge.

Nondegenerate case: w is the injected stream's mean forward velocity, ms the mobility, Es the field magnitude at the channel start, th = kT/q the thermal voltage, els = th/Es the length over which the field Es drops the potential by th, and lams = 2·th·ms/w the mean free path for backscattering.

Density correction: ys = w/(ms·Es), and g is the sheet density over mkT/(πħ²), with m the effective mass. The injected velocity becomes w·(1 + cs·u), where u = 2g/(1 + r) and cs is a positive coefficient. The backscattering coefficient r = X/(1 + X) also varies with g, through X = (1 + cs·g)·ys/2.
-/

open Real

namespace BackscatteringAndTheSaturationVelocityOf

/-- The factor (1 − rs)/(1 + rs) equals 𝒯/(2 − 𝒯), where 𝒯 = 1 − rs is the transmitted fraction. -/
theorem backscattering_factor_eq_transmission_form (rs : ℝ) (hrs : 0 < rs) (hne : 2 - (1 - rs) ≠ 0) :
    (1 - rs) / (1 + rs) = (1 - rs) / (2 - (1 - rs)) := by
  ring

/-- With rls = els/(els + lams), the reciprocal of the nondegenerate saturation velocity w·(1 − rls)/(1 + rls) is the sum of the reciprocals of the injection velocity w and the drift velocity ms·Es. -/
theorem reciprocal_saturation_velocity_eq_sum (w th Es ms els lams rls : ℝ) (hw : 0 < w) (hth : 0 < th) (hEs : 0 < Es) (hms : 0 < ms)
    (hne : w * (1 - rls) ≠ 0) (eels : els = th / Es) (elams : lams = 2 * th * ms / w)
    (erls : rls = els / (els + lams)) :
    (1 + rls) / (w * (1 - rls)) = 1 / w + 1 / (ms * Es) := by
  subst erls elams eels
  field_simp
  ring

/-- With the injected velocity and the backscattering coefficient both varying with g as modelled, and ys and cs fixed, the derivative of the saturation velocity with respect to g at g = 0, divided by the velocity there, is 2·cs/(1 + ys). -/
theorem relative_velocity_slope_at_zero_density (ys cs : ℝ) (hys : 0 < ys) (hcs : 0 < cs) (hne : 1 + (1 + cs * 0) * ys ≠ 0)
    (hne1 : 1 + (1 + cs * 0) * ys / 2 / (1 + (1 + cs * 0) * ys / 2) ≠ 0)
    (hne2 : 1 + (1 + cs * 0) * ys / 2 ≠ 0) :
    deriv (fun g ↦ (1 + cs * 2 * g / (1 + (1 + cs * g) * ys / 2 / (1 + (1 + cs * g) * ys / 2))) / (1 + (1 + cs * g) * ys)) 0 * (1 + ys) = 2 * cs / (1 + ys) := by
  have hder : HasDerivAt (fun g ↦ (1 + cs * 2 * g / (1 + (1 + cs * g) * ys / 2 / (1 + (1 + cs * g) * ys / 2))) / (1 + (1 + cs * g) * ys)) _ 0 :=
    ((((hasDerivAt_id' _).const_mul (cs * 2)).fun_div (((((((hasDerivAt_id' _).const_mul cs).const_add 1).mul_const ys).div_const 2).fun_div ((((((hasDerivAt_id' _).const_mul cs).const_add 1).mul_const ys).div_const 2).const_add 1) (by positivity)).const_add 1) (by positivity)).const_add 1).fun_div (((((hasDerivAt_id' _).const_mul cs).const_add 1).mul_const ys).const_add 1) (by positivity)
  rw [hder.deriv]
  field_simp
  ring

end BackscatteringAndTheSaturationVelocityOf
